import Mathlib

/-!
# Field and free-path exponents of the impact-ionisation coefficient

A charge carrier in a semiconductor such as silicon is accelerated by an electric field and can ionise the lattice, creating an electron–hole pair. In the model used here, the carrier starts each stretch of its path with zero energy. A stretch is the distance Eth / f over which the field supplies the ionisation threshold energy Eth, and the carrier ionises at its end if it has crossed it without a collision. Collisions are independent, with mean free path lam. The symbol f is the force on the carrier, that is, the elementary charge times the magnitude of the field. The ionisation coefficient α, the mean number of ionisations per unit length, is then α = (f / Eth) · exp(−Eth / (f · lam)). The quantities f, Eth and lam are positive.
-/

open Real

namespace FieldAndFreePathExponentsOf

/-- For α = (f / Eth) · exp(−Eth / (f · lam)), the derivative of ln α with respect to ln f, at fixed Eth and lam, is 1 + Eth / (f · lam). -/
theorem ionisation_coefficient_log_log_slope_in_force (f Eth lam : ℝ) (hf : 0 < f) (hEth : 0 < Eth) (hlam : 0 < lam) :
    f * deriv (fun f ↦ log (f / Eth * exp ((-Eth) / (f * lam)))) f = 1 + Eth / (f * lam) := by
  have hder : HasDerivAt (fun f ↦ log (f / Eth * exp ((-Eth) / (f * lam)))) _ f :=
    (((hasDerivAt_id' _).div_const Eth).fun_mul ((hasDerivAt_const _ (-Eth)).fun_div ((hasDerivAt_id' _).mul_const lam) (by positivity)).exp).log (by positivity)
  rw [hder.deriv]
  field_simp
  ring

/-- For the same α, the derivative of ln α with respect to ln lam, at fixed f and Eth, is Eth / (f · lam). -/
theorem ionisation_coefficient_log_log_slope_in_free_path (f Eth lam : ℝ) (hf : 0 < f) (hEth : 0 < Eth) (hlam : 0 < lam) :
    lam * deriv (fun lam ↦ log (f / Eth * exp ((-Eth) / (f * lam)))) lam = Eth / (f * lam) := by
  have hder : HasDerivAt (fun lam ↦ log (f / Eth * exp ((-Eth) / (f * lam)))) _ lam :=
    (((hasDerivAt_const _ (-Eth)).fun_div ((hasDerivAt_id' _).const_mul f) (by positivity)).exp.const_mul (f / Eth)).log (by positivity)
  rw [hder.deriv]
  field_simp
  ring

end FieldAndFreePathExponentsOf
